import Mathlib

/-!
# Geometry of the nanotube: Dirac cone and rolled honeycomb sheet

A honeycomb sheet has lattice vectors 𝐚₁ = (a/2)(√3, 1) and 𝐚₂ = (a/2)(√3, −1), both of length a. Electrons hop between nearest neighbours only, and all site energies are zero. The wavevector 𝐪, measured from a zero-energy point K of the bands, has Cartesian components q1 and q2; its scalar products with 𝐚₁ and 𝐚₂ are p1 and p2. To lowest order in 𝐪, the squared band energy divided by the squared hopping is p1² + p2² − p1·p2.

A nanotube is the sheet rolled along the circumference vector 𝐂 = n1 𝐚₁ + n2 𝐚₂. The lattice vector 𝐓 = (n1 + 2 n2) 𝐚₁ − (2 n1 + n2) 𝐚₂ is used for the direction of the axis. In the theorems on 𝐂 and 𝐓, lengths are in units of a.
-/

open Real

namespace GeometryOfTheNanotubeDiracCone

/-- The quadratic form p1² + p2² − p1·p2 equals 3a²/4 times the squared length of the wavevector 𝐪. -/
theorem dirac_cone_quadratic_form_eq_wavevector_sq (a q1 q2 p1 p2 : ℝ) (ha : 0 < a) (hq1 : 0 < q1) (hq2 : 0 < q2)
    (ep1 : p1 = a * (√3 * q1 + q2) / 2) (ep2 : p2 = a * (√3 * q1 - q2) / 2) :
    p1 ^ 2 + p2 ^ 2 - p1 * p2 = 3 * a ^ 2 * (q1 ^ 2 + q2 ^ 2) / 4 := by
  subst ep2 ep1
  grind

/-- The squared Cartesian components of the circumference vector 𝐂 add up to n1² + n1·n2 + n2², in units of a². -/
theorem circumference_sq_eq_rolling_indices (n1 n2 : ℝ) (hn1 : 0 < n1) (hn2 : 0 < n2) :
    3 * (n1 + n2) ^ 2 / 4 + (n1 - n2) ^ 2 / 4 = n1 ^ 2 + n1 * n2 + n2 ^ 2 := by
  ring

/-- The scalar product of the circumference vector 𝐂 and the lattice vector 𝐓, written out in Cartesian components, is zero. -/
theorem axial_vector_perpendicular_to_circumference (n1 n2 : ℝ) (hn1 : 0 < n1) (hn2 : 0 < n2) :
    3 * (n1 + n2) * (n2 - n1) / 4 + (n1 - n2) * (3 * n1 + 3 * n2) / 4 = 0 := by
  ring

end GeometryOfTheNanotubeDiracCone
